import Mathlib

/-!
# Coefficient identities for a Pearson IV implant profile

The density f of the depth x of implanted ions is assumed to obey the Pearson equation (B0s + B1s·z + B2s·z²)·df/dz = −(As·z + B1s)·f, where z = (x − R)/σ, R is the projected range and σ the straggle. The moments Mₙ = ⟨zⁿ⟩ are M₀ = 1, M₁ = 0, M₂ = 1, the skewness gs = M₃ and the kurtosis bs = M₄ (3 for a Gaussian). Integration by parts gives the recurrence [As − (n+2)·B2s]·Mₙ₊₁ = n·(B0s·Mₙ₋₁ + B1s·Mₙ). The theorems take the coefficients' expressions in gs and bs as premises, with gs and bs positive. Ds = 4·B0s·B2s − B1s² is minus the quadratic's discriminant, and s stands for gs². For Ds > 0, mS = As/(2·B2s) is the exponent m of the type IV profile f ∝ (1+y²)⁻ᵐ·exp(ν·arctan y), with y a shifted, scaled depth and ν the asymmetry parameter.
-/

open Real

namespace CoefficientIdentitiesForAPearsonIv

/-- The Pearson coefficients satisfy As − 3·B2s = B0s, the moment recurrence at n = 1. -/
theorem coefficients_satisfy_variance_relation (gs bs As B0s B2s : ℝ) (hgs : 0 < gs) (hbs : 0 < bs)
    (eAs : As = 10 * bs - 12 * gs ^ 2 - 18) (eB0s : B0s = 4 * bs - 3 * gs ^ 2)
    (eB2s : B2s = 2 * bs - 3 * gs ^ 2 - 6) :
    As - 3 * B2s = B0s := by
  subst eB2s eB0s eAs
  ring

/-- The Pearson coefficients satisfy (As − 4·B2s)·gs = 2·B1s, the moment recurrence at n = 2. -/
theorem coefficients_satisfy_skewness_relation (gs bs As B1s B2s : ℝ) (hgs : 0 < gs) (hbs : 0 < bs)
    (eAs : As = 10 * bs - 12 * gs ^ 2 - 18) (eB1s : B1s = gs * (bs + 3))
    (eB2s : B2s = 2 * bs - 3 * gs ^ 2 - 6) :
    (As - 4 * B2s) * gs = 2 * B1s := by
  subst eB2s eB1s eAs
  ring

/-- The Pearson coefficients satisfy (As − 5·B2s)·bs = 3·(B0s + gs·B1s), the moment recurrence at n = 3. -/
theorem coefficients_satisfy_kurtosis_relation (gs bs As B0s B1s B2s : ℝ) (hgs : 0 < gs) (hbs : 0 < bs)
    (eAs : As = 10 * bs - 12 * gs ^ 2 - 18) (eB0s : B0s = 4 * bs - 3 * gs ^ 2)
    (eB1s : B1s = gs * (bs + 3)) (eB2s : B2s = 2 * bs - 3 * gs ^ 2 - 6) :
    (As - 5 * B2s) * bs = 3 * (B0s + gs * B1s) := by
  subst eB2s eB1s eB0s eAs
  ring

/-- The factor As − 4·B2s that multiplies the third moment in the recurrence at n = 2 equals 2·(bs + 3). -/
theorem third_moment_factor_in_terms_of_kurtosis (gs bs As B2s : ℝ) (hgs : 0 < gs) (hbs : 0 < bs) (eAs : As = 10 * bs - 12 * gs ^ 2 - 18)
    (eB2s : B2s = 2 * bs - 3 * gs ^ 2 - 6) :
    As - 4 * B2s = 2 * (bs + 3) := by
  subst eB2s eAs
  ring

/-- The factor As − 5·B2s that multiplies the fourth moment in the recurrence at n = 3 equals 3·(gs² + 4). -/
theorem fourth_moment_factor_in_terms_of_skewness (gs bs As B2s : ℝ) (hgs : 0 < gs) (hbs : 0 < bs) (eAs : As = 10 * bs - 12 * gs ^ 2 - 18)
    (eB2s : B2s = 2 * bs - 3 * gs ^ 2 - 6) :
    As - 5 * B2s = 3 * (gs ^ 2 + 4) := by
  subst eB2s eAs
  ring

/-- Written as a polynomial in the kurtosis, Ds equals (32 − gs²)·bs² − (78·gs² + 96)·bs + 36·gs⁴ + 63·gs². -/
theorem negative_discriminant_as_polynomial_in_kurtosis (gs bs B0s B1s B2s Ds : ℝ) (hgs : 0 < gs) (hbs : 0 < bs)
    (eB0s : B0s = 4 * bs - 3 * gs ^ 2) (eB1s : B1s = gs * (bs + 3))
    (eB2s : B2s = 2 * bs - 3 * gs ^ 2 - 6) (eDs : Ds = 4 * B0s * B2s - B1s ^ 2) :
    Ds = (32 - gs ^ 2) * bs ^ 2 - (78 * gs ^ 2 + 96) * bs + 36 * gs ^ 4 + 63 * gs ^ 2 := by
  subst eDs eB2s eB1s eB0s
  ring

/-- One quarter of the discriminant of Ds, regarded as a quadratic in the kurtosis, equals 36·(s + 4)³, where s is the squared skewness. -/
theorem quarter_discriminant_of_kurtosis_polynomial (s : ℝ) (hs : 0 < s) :
    (39 * s + 48) ^ 2 - (32 - s) * (36 * s ^ 2 + 63 * s) = 36 * (s + 4) ^ 3 := by
  ring

/-- At the kurtosis 1 + gs², the expression 4·B0s·B2s − B1s², written out in the skewness, equals −(gs² + 4)³. -/
theorem negative_discriminant_at_minimal_kurtosis (gs : ℝ) (hgs : 0 < gs) :
    4 * (4 * (1 + gs ^ 2) - 3 * gs ^ 2) * (2 * (1 + gs ^ 2) - 3 * gs ^ 2 - 6) - (gs * (1 + gs ^ 2 + 3)) ^ 2 = -(gs ^ 2 + 4) ^ 3 := by
  ring

/-- For nonzero B2s, the exponent mS = As/(2·B2s) equals 5/2 + 3·(gs² + 4)/(2·B2s). -/
theorem exponent_eq_five_halves_add_ratio (gs bs B2s As mS : ℝ) (hgs : 0 < gs) (hbs : 0 < bs) (hne : 2 * B2s ≠ 0)
    (eB2s : B2s = 2 * bs - 3 * gs ^ 2 - 6) (eAs : As = 10 * bs - 12 * gs ^ 2 - 18)
    (emS : mS = As / (2 * B2s)) :
    mS = 5 / 2 + 3 * (gs ^ 2 + 4) / (2 * B2s) := by
  subst emS eAs eB2s
  grind

/-- The factor As − 9·B2s that multiplies the eighth moment in the recurrence at n = 7 equals 36 + 15·gs² − 8·bs. -/
theorem eighth_moment_factor_in_terms_of_skewness_and_kurtosis (gs bs As B2s : ℝ) (hgs : 0 < gs) (hbs : 0 < bs) (eAs : As = 10 * bs - 12 * gs ^ 2 - 18)
    (eB2s : B2s = 2 * bs - 3 * gs ^ 2 - 6) :
    As - 9 * B2s = 36 + 15 * gs ^ 2 - 8 * bs := by
  subst eB2s eAs
  ring

end CoefficientIdentitiesForAPearsonIv
